import Mathlib

/-!
# Total pressure of the vapour over solid CdTe

Pure solid CdTe is in equilibrium at fixed temperature with an ideal gas mixture, CdTe(s) ⇌ Cd(g) + ½ Te₂(g). The solid's chemical potential is independent of pressure, and there is no second condensed phase.

The symbol a is the Cd partial pressure, and k = K·(p°)^(3/2), with K the dimensionless equilibrium constant and p° the standard pressure. Equilibrium fixes the Te₂ partial pressure at b = k²/a², so the total pressure is P = a + k²/a².

The symbol u is a/a*, where a* is the Cd pressure of the congruent vapour (a = 2b), whose total pressure is P_min = 3a*/2. Then P/P_min = (2u + 1/u²)/3, and the cadmium excess E = a − 2b obeys E/a* = u − 1/u². The symbol r is a prescribed total pressure divided by P_min.
-/

open Real

namespace TotalPressureOfTheVapourOver

/-- For positive k and a, the derivative of the equilibrium total pressure a + k²/a² with respect to the Cd pressure a is 1 − 2b/a, where b = k²/a² is the Te₂ pressure. -/
theorem total_pressure_deriv_wrt_cadmium_pressure (k a : ℝ) (hk : 0 < k) (ha : 0 < a) :
    deriv (fun a ↦ a + k ^ 2 / a ^ 2) a = 1 - 2 * (k ^ 2 / a ^ 2) / a := by
  have hder : HasDerivAt (fun a ↦ a + k ^ 2 / a ^ 2) _ a :=
    (hasDerivAt_id' _).fun_add ((hasDerivAt_const _ (k ^ 2)).fun_div ((hasDerivAt_id' _).fun_pow 2) (by positivity))
  rw [hder.deriv]
  field_simp
  ring

/-- For u > 0, the reduced total pressure P/P_min = (2u + 1/u²)/3 equals 1 + (u − 1)²(2u + 1)/(3u²). -/
theorem reduced_total_pressure_eq_one_add_square_term (u : ℝ) (hu : 0 < u) :
    (2 * u + 1 / u ^ 2) / 3 = 1 + (u - 1) ^ 2 * (2 * u + 1) / (3 * u ^ 2) := by
  field_simp
  ring

/-- For u > 0, the derivative of the reduced cadmium excess E/a* = u − 1/u² with respect to u is 1 + 2/u³. -/
theorem reduced_cadmium_excess_deriv (u : ℝ) (hu : 0 < u) :
    deriv (fun u ↦ u - 1 / u ^ 2) u = 1 + 2 / u ^ 3 := by
  have hder : HasDerivAt (fun u ↦ u - 1 / u ^ 2) _ u :=
    (hasDerivAt_id' _).fun_sub ((hasDerivAt_const _ 1).fun_div ((hasDerivAt_id' _).fun_pow 2) (by positivity))
  rw [hder.deriv]
  field_simp
  ring

/-- For positive u and r, 3u² times the difference between the reduced total pressure (2u + 1/u²)/3 and its prescribed value r equals the cubic 2u³ − 3ru² + 1. -/
theorem scaled_deviation_from_prescribed_pressure_eq_cubic (u r : ℝ) (hu : 0 < u) (hr : 0 < r) :
    3 * u ^ 2 * ((2 * u + 1 / u ^ 2) / 3 - r) = 2 * u ^ 3 - 3 * r * u ^ 2 + 1 := by
  field_simp
  ring

end TotalPressureOfTheVapourOver
